import Mathlib

/-!
# Schottky barriers and field in a Ge layer between NiGe and TiN

A periodic cell contains NiGe, an undoped Ge layer of thickness Lx, and TiN, which meets the next NiGe. The Ge interior is charge-free and uniform, so its valence band edge is straight; the Fermi level E_F is common.

A1 and A2 are the p-type barriers (E_F minus valence band edge) at the NiGe and TiN interfaces; in the last theorem they are the flat-band barriers. w1 and w2 are E_F minus the averaged electron potential energy in NiGe and TiN; dv is the valence band edge minus that energy in Ge.

At distance z from the NiGe interface, E_F lies A1 − g·z above the band edge, whose slope is g. Readings are taken at zA and zA + t.

q is the elementary charge and fr the field, positive from NiGe to TiN. With response lengths d1 and d2, the barriers in the field are A1 − q·d1·fr and A2 + q·d2·fr.
-/

open Real

namespace SchottkyBarriersAndFieldInA

/-- The changes of the averaged electron potential energy at the three interfaces and across the Ge layer add up to zero over one period. -/
theorem potential_energy_changes_sum_to_zero_over_period (A1 A2 w1 w2 dv : ℝ) (hA1 : 0 < A1) (hA2 : 0 < A2) (hw1 : 0 < w1) (hw2 : 0 < w2)
    (hdv : 0 < dv) :
    w1 - A1 - dv + (A1 - A2) + (A2 + dv - w2) + (w2 - w1) = 0 := by
  ring

/-- For a straight band edge, extrapolating the two readings to the NiGe interface gives the p-type barrier A1. -/
theorem nige_barrier_from_two_band_edge_readings (A1 t g zA : ℝ) (hA1 : 0 < A1) (ht : 0 < t) (hg : 0 < g) (hzA : 0 < zA) :
    ((zA + t) * (A1 - g * zA) - zA * (A1 - g * (zA + t))) / t = A1 := by
  field_simp
  ring

/-- For a straight band edge, extrapolating the same two readings to the TiN interface gives the p-type barrier there, A1 − g·Lx. -/
theorem tin_barrier_from_two_band_edge_readings (A1 Lx t g zA : ℝ) (hA1 : 0 < A1) (hLx : 0 < Lx) (ht : 0 < t) (hg : 0 < g) (hzA : 0 < zA) :
    ((Lx - zA) * (A1 - g * (zA + t)) - (Lx - zA - t) * (A1 - g * zA)) / t = A1 - g * Lx := by
  field_simp
  ring

/-- Let the field be the flat-band barrier difference divided by q·(Lx + d1 + d2). Then the difference of the barriers present in that field, divided by q·Lx, gives the same field. -/
theorem field_from_barriers_with_linear_response (A1 A2 Lx q d1 d2 fr : ℝ) (hA1 : 0 < A1) (hA2 : 0 < A2) (hLx : 0 < Lx) (hq : 0 < q)
    (hd1 : 0 < d1) (hd2 : 0 < d2) (efr : fr = (A1 - A2) / (q * (Lx + d1 + d2))) :
    (A1 - q * d1 * fr - (A2 + q * d2 * fr)) / (q * Lx) = fr := by
  subst efr
  field_simp
  ring

end SchottkyBarriersAndFieldInA
